import Mathlib

/-!
# Polynomial identities for converting quartic distortion constants from the A to the S reduction

The A-reduced Hamiltonian of an asymmetric top is converted to the S-reduced form, to first order in the quartic distortion constants, by a unitary transformation with generator G = J₊J_zJ₊ − J₋J_zJ₋. Angular momenta are in units of ħ, and J± raise and lower k, the eigenvalue of the molecule-fixed component J_z. X is the eigenvalue J(J+1) of the squared angular momentum.

Define f(m) = [X − m(m−1)][X − m(m+1)], so that ⟨k+2|J₊²|k⟩ = √f(k+1). The symbol g stands for m·f(m), where m is the argument of f. The conversion needs the commutator [G, J₊² + J₋²], whose diagonal element in the state |k⟩ is −2 times the difference (k+1)f(k+1) − (k−1)f(k−1). The theorems give the polynomial algebra for this difference, with X, m and k arbitrary real numbers.
-/

open Real

namespace PolynomialIdentitiesForConvertingQuarticDistortion

/-- The product g = m·f(m), with f(m) = [X − m(m−1)][X − m(m+1)], expands to X²m − (2X+1)m³ + m⁵. -/
theorem m_times_ladder_factor_expansion (X m g : ℝ) (eg : g = m * (X - m * (m - 1)) * (X - m * (m + 1))) :
    g = X ^ 2 * m - (2 * X + 1) * m ^ 3 + m ^ 5 := by
  subst eg
  ring

/-- The values of m·f(m) at m = k+1 and m = k−1 differ by (k+1)f(k+1) − (k−1)f(k−1) = 2(X² − 6Xk² + 5k⁴ − 2X + 7k²). -/
theorem weighted_ladder_factor_difference (k X : ℝ) :
    (k + 1) * (X - (k + 1) * (k + 1 - 1)) * (X - (k + 1) * (k + 1 + 1)) - (k - 1) * (X - (k - 1) * (k - 1 - 1)) * (X - (k - 1) * (k - 1 + 1)) = 2 * (X ^ 2 - 6 * X * k ^ 2 + 5 * k ^ 4 - 2 * X + 7 * k ^ 2) := by
  ring

end PolynomialIdentitiesForConvertingQuarticDistortion
